import Mathlib

/-!
# Adduct density on a surface under constant gas flux

HfCl₄ molecules from the gas strike a hydroxylated hafnium oxide surface and can be trapped as adducts on hydroxyl groups. Each adduct either desorbs or exchanges a ligand irreversibly, releasing HCl. Both losses are first order, with rate constants kd for desorption and kr for ligand exchange. The flux Js, the number of molecules striking unit area per unit time, is constant, and al is the probability that a striking molecule is trapped. Adducts and products occupy only a small fraction of the sites, so al stays constant. The surface carries no adducts at time zero. The time since then is t, and nsol is the number of adducts per unit area at time t, given by al·Js/(kd + kr)·(1 − exp(−(kd + kr)·t)).
-/

open Real

namespace AdductDensityOnASurfaceUnder

/-- The time derivative of the given adduct density equals the trapping rate al·Js minus the total loss rate (kd + kr)·nsol, at any time t > 0. -/
theorem adduct_density_satisfies_rate_equation (kd kr t al Js nsol : ℝ) (hkd : 0 < kd) (hkr : 0 < kr) (ht : 0 < t) (hal : 0 < al)
    (hJs : 0 < Js) (ensol : nsol = al * Js / (kd + kr) * (1 - exp ((-(kd + kr)) * t))) :
    deriv (fun t ↦ al * Js / (kd + kr) * (1 - exp ((-(kd + kr)) * t))) t = al * Js - (kd + kr) * nsol := by
  subst ensol
  have hder : HasDerivAt (fun t ↦ al * Js / (kd + kr) * (1 - exp ((-(kd + kr)) * t))) _ t :=
    (((hasDerivAt_id' _).const_mul (-(kd + kr))).exp.const_sub 1).const_mul (al * Js / (kd + kr))
  rw [hder.deriv]
  field_simp
  ring

/-- The expression for the adduct density gives zero at time zero. -/
theorem adduct_density_zero_at_start (kd kr al Js : ℝ) (hkd : 0 < kd) (hkr : 0 < kr) (hal : 0 < al) (hJs : 0 < Js) :
    al * Js / (kd + kr) * (1 - exp ((-(kd + kr)) * 0)) = 0 := by
  norm_num

end AdductDensityOnASurfaceUnder
